import Mathlib

/-!
# Indirect optical absorption in silicon with a single phonon energy

Indirect absorption of light in silicon is modelled with a single phonon energy Eph. For photon energy E and band gap Eg, the absorption coefficient is taken to be

α = A[n(E − Eg + Eph)² + (n + 1)(E − Eg − Eph)²],

where A is a constant and n = 1/[exp(Eph/kT) − 1] is the phonon occupation at temperature T. The first term describes phonon absorption and the second phonon emission. Each counts only when the energy difference being squared is positive.

In the theorems, xx is E − Eg, w is the phonon energy Eph, and nn is the occupation n. All three are assumed positive. For xx > w both terms contribute, and the expression nn(xx + w)² + (nn + 1)(xx − w)² equals α/A.
-/

open Real

namespace IndirectOpticalAbsorptionInSiliconWith

/-- The sum of the phonon absorption term nn(xx + w)² and the phonon emission term (nn + 1)(xx − w)² equals the quadratic (2nn + 1)xx² − 2w·xx + (2nn + 1)w². -/
theorem phonon_absorption_plus_emission_eq_quadratic (xx w nn : ℝ) (hxx : 0 < xx) (hw : 0 < w) (hnn : 0 < nn) :
    nn * (xx + w) ^ 2 + (nn + 1) * (xx - w) ^ 2 = (2 * nn + 1) * xx ^ 2 - 2 * w * xx + (2 * nn + 1) * w ^ 2 := by
  ring

/-- At fixed phonon energy w and occupation nn, the derivative of the sum of the phonon absorption and emission terms with respect to xx, the photon energy above the gap, is 2((2nn + 1)xx − w). -/
theorem deriv_phonon_absorption_plus_emission (xx w nn : ℝ) (hxx : 0 < xx) (hw : 0 < w) (hnn : 0 < nn) :
    deriv (fun xx ↦ nn * (xx + w) ^ 2 + (nn + 1) * (xx - w) ^ 2) xx = 2 * ((2 * nn + 1) * xx - w) := by
  have hder : HasDerivAt (fun xx ↦ nn * (xx + w) ^ 2 + (nn + 1) * (xx - w) ^ 2) _ xx :=
    ((((hasDerivAt_id' _).add_const w).fun_pow 2).const_mul nn).fun_add ((((hasDerivAt_id' _).sub_const w).fun_pow 2).const_mul (nn + 1))
  rw [hder.deriv]
  ring

end IndirectOpticalAbsorptionInSiliconWith
